import Mathlib

/-!
# Shear stress of a straight screw dislocation

A straight screw dislocation lies along the z-axis of a linear elastic, isotropic crystal with shear modulus mus. The coordinates x and y are measured from the line in the plane normal to it, and both are positive here. The only displacement is along the line, u = bs·θ/(2π), where θ = arctan(y/x) is the polar angle measured from the x-axis towards the y-axis, and bs > 0 is the amount by which u grows in one full turn of θ. By Hooke's law, the shear stresses are σ_yz = mus·∂u/∂y and σ_xz = mus·∂u/∂x.
-/

open Real

namespace ShearStressOfAStraightScrew

/-- The shear stress σ_yz, the shear modulus times the derivative of the displacement with respect to y, equals mus·bs·x/(2π(x² + y²)). -/
theorem screw_shear_stress_yz (mus bs x y : ℝ) (hmus : 0 < mus) (hbs : 0 < bs) (hx : 0 < x) (hy : 0 < y) :
    mus * deriv (fun y ↦ bs * arctan (y / x) / (2 * π)) y = mus * bs * x / (2 * π * (x ^ 2 + y ^ 2)) := by
  have hder : HasDerivAt (fun y ↦ bs * arctan (y / x) / (2 * π)) _ y :=
    (((hasDerivAt_id' _).div_const x).arctan.const_mul bs).div_const (2 * π)
  rw [hder.deriv]
  field_simp

/-- The shear stress σ_xz, the shear modulus times the derivative of the displacement with respect to x, equals −mus·bs·y/(2π(x² + y²)). -/
theorem screw_shear_stress_xz (mus bs x y : ℝ) (hmus : 0 < mus) (hbs : 0 < bs) (hx : 0 < x) (hy : 0 < y) :
    mus * deriv (fun x ↦ bs * arctan (y / x) / (2 * π)) x = (-mus) * bs * y / (2 * π * (x ^ 2 + y ^ 2)) := by
  have hder : HasDerivAt (fun x ↦ bs * arctan (y / x) / (2 * π)) _ x :=
    (((hasDerivAt_const _ y).fun_div (hasDerivAt_id' _) (by positivity)).arctan.const_mul bs).div_const (2 * π)
  rw [hder.deriv]
  field_simp
  ring

end ShearStressOfAStraightScrew
